import Mathlib

/-!
# Free rotation of methyl groups with two nuclear spin species

The methyl groups of 2-butyne are modelled as two identical free rigid tops on a fixed axis, with angular velocities va, vb. Ms is one top's moment of inertia or, for a box of length Ls, a particle's mass. hs is Planck's constant, Ts the thermal energy kB·T, and Lth = hs/√(2π·Ms·Ts) the thermal wavelength (for a top, an angle).

Proton spin 3/2 (species A, fraction w) selects rotational quantum numbers 3n; spin 1/2 (species E) selects 3n±1. Each species is in thermal equilibrium; they do not interconvert. With z = π((2π/3)/Lth)² and y = exp(−z), Poisson summation gives partition functions proportional to √z·θ, where θA ≈ 1+2y and θE ≈ 1−y. The energy per mole of groups, divided by RT, is 1/2 + z·d/dz[w·ln θA + (1−w)·ln θE] at fixed w; uone is its approximation to first order in y.
-/

open Real

namespace FreeRotationOfMethylGroupsWith

/-- The kinetic energy of two tops, each with moment of inertia Ms, equals that of a rotation at the mean angular velocity (va + vb)/2 with moment 2·Ms plus that of a twist at the relative angular velocity va − vb with moment Ms/2. -/
theorem kinetic_energy_splits_into_mean_rotation_and_twist (Ms va vb : ℝ) (hMs : 0 < Ms) (hva : 0 < va) (hvb : 0 < vb) :
    Ms * (va ^ 2 + vb ^ 2) / 2 = 2 * Ms * ((va + vb) / 2) ^ 2 / 2 + Ms / 2 * (va - vb) ^ 2 / 2 := by
  ring

/-- The lowest level hs²/(8·Ms·Ls²) of a particle in a box, divided by the thermal energy Ts, equals π/(2·Ls/Lth)². -/
theorem box_ground_level_in_terms_of_thermal_wavelength (hs Ms Ls Ts Lth : ℝ) (hhs : 0 < hs) (hMs : 0 < Ms) (hLs : 0 < Ls) (hTs : 0 < Ts)
    (eLth : Lth = hs / √(2 * π * Ms * Ts)) :
    hs ^ 2 / (8 * Ms * Ls ^ 2 * Ts) = π / (2 * Ls / Lth) ^ 2 := by
  subst eLth
  field_simp
  rw [Real.sq_sqrt (by positivity)]
  ring

/-- For a top with moment of inertia Ms, the parameter π((2π/3)/Lth)² equals 2π²·Ms·Ts/(9ħ²), where ħ = hs/(2π). -/
theorem rotor_parameter_in_terms_of_moment_of_inertia (hs Ms Ts Lth : ℝ) (hhs : 0 < hs) (hMs : 0 < Ms) (hTs : 0 < Ts)
    (eLth : Lth = hs / √(2 * π * Ms * Ts)) :
    π * (2 * π / 3 / Lth) ^ 2 = 2 * π ^ 2 * Ms * Ts / (9 * (hs / (2 * π)) ^ 2) := by
  subst eLth
  field_simp
  rw [Real.sq_sqrt (by positivity)]
  ring

/-- The sum w·ln(1 + 2y) + (1 − w)·ln(1 − y), which weights the logarithms of the first-order factors θA and θE by the species fractions, has derivative 3w − 1 with respect to y at y = 0. -/
theorem first_order_coefficient_of_weighted_log_theta (w : ℝ) (hw : 0 < w) :
    deriv (fun y ↦ w * log (1 + 2 * y) + (1 - w) * log (1 - y)) 0 = 3 * w - 1 := by
  have hder : HasDerivAt (fun y ↦ w * log (1 + 2 * y) + (1 - w) * log (1 - y)) _ 0 :=
    (((((hasDerivAt_id' _).const_mul 2).const_add 1).log (by positivity)).const_mul w).fun_add ((((hasDerivAt_id' _).const_sub 1).log (by positivity)).const_mul (1 - w))
  rw [hder.deriv]
  ring

/-- If the first-order reduced energy uone is 1/2 plus z times the z-derivative of (3w − 1)·exp(−z) at fixed w, then it equals 1/2 − (3w − 1)·z·exp(−z). -/
theorem first_order_energy_of_spin_mixture (z w uone : ℝ) (hz : 0 < z) (hw : 0 < w)
    (euone : uone = 1 / 2 + z * deriv (fun z ↦ (3 * w - 1) * exp (-z)) z) :
    uone = 1 / 2 - (3 * w - 1) * z * exp (-z) := by
  subst euone
  have hder : HasDerivAt (fun z ↦ (3 * w - 1) * exp (-z)) _ z :=
    (hasDerivAt_id' _).fun_neg.exp.const_mul (3 * w - 1)
  rw [hder.deriv]
  ring

end FreeRotationOfMethylGroupsWith
